import Mathlib

/-!
# Ideal ammonium sulfate–nitrate solution: identities for deliquescence

A residue of ammonium sulfate (salt 1) and ammonium nitrate (salt 2) takes up water at fixed temperature and pressure. The solution is modeled as fully dissociated, unreactive ions, ideal on the molality scale. With ma and mb the sulfate and nitrate molalities in units of the standard molality, the salt activities are a₁ = (2·ma + mb)²·ma and a₂ = (2·ma + mb)·mb; log is the natural logarithm. By Gibbs–Duhem, d ln a_w for the water activity a_w is proportional to −(ma·d ln a₁ + mb·d ln a₂). The matrix H has entries H11 = ∂ln a₁/∂ma, H12 = ∂ln a₁/∂mb, H21 = ∂ln a₂/∂ma and H22 = ∂ln a₂/∂mb. Dividing the sulfate and nitrate molalities by pure ammonium sulfate's solubility gives x and y; u = 2x + y is the scaled ammonium molality. Sulfate saturation means x·u² = 4.
-/

open Real

namespace IdealAmmoniumSulfateNitrateSolutionIdentities

/-- For positive molalities, the Gibbs–Duhem sum for a change in the sulfate molality, ma·∂ln a₁/∂ma + mb·∂ln a₂/∂ma, equals 3. -/
theorem gibbs_duhem_sum_sulfate_eq_three (ma mb : ℝ) (hma : 0 < ma) (hmb : 0 < mb) :
    ma * deriv (fun ma ↦ log ((2 * ma + mb) ^ 2 * ma)) ma + mb * deriv (fun ma ↦ log ((2 * ma + mb) * mb)) ma = 3 := by
  have hder1 : HasDerivAt (fun ma ↦ log ((2 * ma + mb) ^ 2 * ma)) _ ma :=
    (((((hasDerivAt_id' _).const_mul 2).add_const mb).fun_pow 2).fun_mul (hasDerivAt_id' _)).log (by positivity)
  have hder2 : HasDerivAt (fun ma ↦ log ((2 * ma + mb) * mb)) _ ma :=
    ((((hasDerivAt_id' _).const_mul 2).add_const mb).mul_const mb).log (by positivity)
  rw [hder1.deriv, hder2.deriv]
  field_simp
  ring

/-- For positive molalities, the Gibbs–Duhem sum for a change in the nitrate molality, ma·∂ln a₁/∂mb + mb·∂ln a₂/∂mb, equals 2. -/
theorem gibbs_duhem_sum_nitrate_eq_two (ma mb : ℝ) (hma : 0 < ma) (hmb : 0 < mb) :
    ma * deriv (fun mb ↦ log ((2 * ma + mb) ^ 2 * ma)) mb + mb * deriv (fun mb ↦ log ((2 * ma + mb) * mb)) mb = 2 := by
  have hder1 : HasDerivAt (fun mb ↦ log ((2 * ma + mb) ^ 2 * ma)) _ mb :=
    ((((hasDerivAt_id' _).const_add (2 * ma)).fun_pow 2).mul_const ma).log (by positivity)
  have hder2 : HasDerivAt (fun mb ↦ log ((2 * ma + mb) * mb)) _ mb :=
    (((hasDerivAt_id' _).const_add (2 * ma)).fun_mul (hasDerivAt_id' _)).log (by positivity)
  rw [hder1.deriv, hder2.deriv]
  field_simp
  ring

/-- For positive molalities, the matrix H of the ideal model is symmetric: ∂ln a₁/∂mb = ∂ln a₂/∂ma. -/
theorem log_activity_cross_derivatives_eq (ma mb H12 H21 : ℝ) (hma : 0 < ma) (hmb : 0 < mb)
    (eH12 : H12 = deriv (fun mb ↦ log ((2 * ma + mb) ^ 2 * ma)) mb)
    (eH21 : H21 = deriv (fun ma ↦ log ((2 * ma + mb) * mb)) ma) :
    H12 = H21 := by
  subst eH21 eH12
  have hder1 : HasDerivAt (fun mb ↦ log ((2 * ma + mb) ^ 2 * ma)) _ mb :=
    ((((hasDerivAt_id' _).const_add (2 * ma)).fun_pow 2).mul_const ma).log (by positivity)
  have hder2 : HasDerivAt (fun ma ↦ log ((2 * ma + mb) * mb)) _ ma :=
    ((((hasDerivAt_id' _).const_mul 2).add_const mb).mul_const mb).log (by positivity)
  rw [hder1.deriv, hder2.deriv]
  field_simp
  ring

/-- For positive molalities, the determinant of H in the ideal model is 4/((2·ma + mb)·mb) + 1/((2·ma + mb)·ma) + 1/(ma·mb). -/
theorem log_activity_jacobian_determinant (ma mb H11 H12 H21 H22 : ℝ) (hma : 0 < ma) (hmb : 0 < mb)
    (eH11 : H11 = deriv (fun ma ↦ log ((2 * ma + mb) ^ 2 * ma)) ma)
    (eH12 : H12 = deriv (fun mb ↦ log ((2 * ma + mb) ^ 2 * ma)) mb)
    (eH21 : H21 = deriv (fun ma ↦ log ((2 * ma + mb) * mb)) ma)
    (eH22 : H22 = deriv (fun mb ↦ log ((2 * ma + mb) * mb)) mb) :
    H11 * H22 - H12 * H21 = 4 / ((2 * ma + mb) * mb) + 1 / ((2 * ma + mb) * ma) + 1 / (ma * mb) := by
  subst eH22 eH21 eH12 eH11
  have hder1 : HasDerivAt (fun ma ↦ log ((2 * ma + mb) ^ 2 * ma)) _ ma :=
    (((((hasDerivAt_id' _).const_mul 2).add_const mb).fun_pow 2).fun_mul (hasDerivAt_id' _)).log (by positivity)
  have hder2 : HasDerivAt (fun mb ↦ log ((2 * ma + mb) * mb)) _ mb :=
    (((hasDerivAt_id' _).const_add (2 * ma)).fun_mul (hasDerivAt_id' _)).log (by positivity)
  have hder3 : HasDerivAt (fun mb ↦ log ((2 * ma + mb) ^ 2 * ma)) _ mb :=
    ((((hasDerivAt_id' _).const_add (2 * ma)).fun_pow 2).mul_const ma).log (by positivity)
  have hder4 : HasDerivAt (fun ma ↦ log ((2 * ma + mb) * mb)) _ ma :=
    ((((hasDerivAt_id' _).const_mul 2).add_const mb).mul_const mb).log (by positivity)
  rw [hder1.deriv, hder2.deriv, hder3.deriv, hder4.deriv]
  field_simp
  ring

/-- For u > 0, inserting the sulfate-saturation values x = 4/u² and y = u − 8/u² into the scaled total ion molality 3x + 2y gives 2u − 4/u². -/
theorem scaled_ion_molality_at_sulfate_saturation (u : ℝ) (hu : 0 < u) :
    3 * (4 / u ^ 2) + 2 * (u - 8 / u ^ 2) = 2 * u - 4 / u ^ 2 := by
  ring

end IdealAmmoniumSulfateNitrateSolutionIdentities
